import Mathlib

/-!
# Round-trip times in parallel tempering: random walk versus alternating swaps

In parallel tempering, each sweep ends with swap attempts between neighbouring rungs of a temperature ladder. Swaps are assumed accepted independently, all with probability p. A walker is a configuration followed through its swaps; a round trip leads from the bottom rung to the top and back. Times are mean numbers of sweeps. If a fair coin chooses between even and odd pairs, the walker performs a random walk. If they strictly alternate, it keeps its direction after acceptance and reverses after rejection.

The real number q > 0 stands for the rung index (counted from 0) in the recursions, and for the number of gaps in the round-trip formulas. Under alternation, uq is the first-passage time from (rung q, heading up) to (rung q+1, heading up), and vq that from (rung q, heading down) to (rung q, heading up).
-/

open Real

namespace RoundTripTimesInParallelTempering

/-- The expression w(q) = 2(q+1)/p for the random walk's first-passage time from rung q to rung q+1 satisfies the recursion w(q) = 1 + (p/2)(w(q−1) + w(q)) + (1−p)w(q). -/
theorem random_walk_passage_time_satisfies_recursion (q p : ℝ) (hq : 0 < q) (hp : 0 < p) :
    1 + p / 2 * (2 * q / p + 2 * (q + 1) / p) + (1 - p) * 2 * (q + 1) / p = 2 * (q + 1) / p := by
  field_simp
  ring

/-- The expressions uq = (1 + (1−p)(2q+1))/p and vq = 2q+1 satisfy the recursion for the time to climb one rung under alternation, uq = 1 + (1−p)(vq + uq). -/
theorem alternating_climb_time_satisfies_recursion (q p uq vq : ℝ) (hq : 0 < q) (hp : 0 < p) (euq : uq = (1 + (1 - p) * (2 * q + 1)) / p)
    (evq : vq = 2 * q + 1) :
    1 + (1 - p) * (vq + uq) = uq := by
  subst evq euq
  field_simp
  ring

/-- With uq = (1 + (1−p)(2q+1))/p and vq = 2q+1, the recursion's value 1 + p(vq + uq) for the time to turn from down to up on the next rung equals 2(q+1) + 1, the expression for vq with q+1 in place of q. -/
theorem alternating_turnaround_time_satisfies_recursion (q p uq vq : ℝ) (hq : 0 < q) (hp : 0 < p) (euq : uq = (1 + (1 - p) * (2 * q + 1)) / p)
    (evq : vq = 2 * q + 1) :
    1 + p * (vq + uq) = 2 * (q + 1) + 1 := by
  subst evq euq
  field_simp
  ring

/-- Under alternation on a ladder with q gaps, the round-trip time, written as twice the sum of one idle sweep and the climb time (q + (1−p)q²)/p, equals 2(q+1)(1 + q(1−p)/p). -/
theorem alternating_round_trip_time_factorization (q p : ℝ) (hq : 0 < q) (hp : 0 < p) :
    2 * (1 + (q + (1 - p) * q ^ 2) / p) = 2 * (q + 1) * (1 + q * (1 - p) / p) := by
  field_simp
  ring

/-- On a ladder with q gaps, the random-walk round-trip expression 2q(q+1)/p minus the alternating one, 2(q+1)(1 + q(1−p)/p), equals 2(q² − 1), independently of the acceptance p. -/
theorem random_walk_minus_alternating_round_trip_time (q p : ℝ) (hq : 0 < q) (hp : 0 < p) :
    2 * q * (q + 1) / p - 2 * (q + 1) * (1 + q * (1 - p) / p) = 2 * (q ^ 2 - 1) := by
  field_simp
  ring

end RoundTripTimesInParallelTempering
